import Mathlib

/-!
# Carbon uptake of tantalum: Gibbs energies of the carbides and their errors

Tantalum in CH₄/H₂ at fixed temperature T and hydrogen pressure minimises Φ = G − μb (Gibbs energy G, carbon chemical potential μ, carbon content b). Ga, Gb and ba, bb are G and b of two states; ma, mb are two values of μ.

As x = p(CH₄)/p(H₂) rises, carbon-free metal becomes carbide 1, then carbide 2; finally graphite appears. y1, y2, yg are ln x at these thresholds, up to a common shift making them positive, as the theorems assume. The carbides have fixed compositions of k1 and k2 carbon atoms per Ta atom. Their formation Gibbs energies per mole of Ta, from metal and graphite, satisfy

g₁/RT = k1(y1−yg),
g₂/RT = k1(y1−yg) + (k2−k1)(y2−yg),

with gas constant R. Errors are independent; vc is the variance of k1, vl that of each threshold logarithm.
-/

open Real

namespace CarbonUptakeOfTantalumGibbsEnergies

/-- The excess of Φ in state (Gb, bb) over state (Ga, ba) at chemical potential ma, plus the reverse excess at mb, equals (mb − ma)(bb − ba). -/
theorem sum_of_potential_differences_eq_product (Ga Gb ma mb ba bb : ℝ) :
    Gb - ma * bb - (Ga - ma * ba) + (Ga - mb * ba - (Gb - mb * bb)) = (mb - ma) * (bb - ba) := by
  ring

/-- The derivative of g₁/RT with respect to the composition k1 of carbide 1 is y1 − yg. -/
theorem deriv_first_gibbs_energy_wrt_first_composition (y1 yg k1 : ℝ) (hy1 : 0 < y1) (hyg : 0 < yg) (hk1 : 0 < k1) :
    deriv (fun k1 ↦ k1 * (y1 - yg)) k1 = y1 - yg := by
  have hder : HasDerivAt (fun k1 ↦ k1 * (y1 - yg)) _ k1 :=
    (hasDerivAt_id' _).mul_const (y1 - yg)
  rw [hder.deriv]
  ring

/-- The derivative of g₁/RT with respect to yg, the logarithm of the graphite threshold, is −k1. -/
theorem deriv_first_gibbs_energy_wrt_log_graphite_threshold (y1 yg k1 : ℝ) (hy1 : 0 < y1) (hyg : 0 < yg) (hk1 : 0 < k1) :
    deriv (fun yg ↦ k1 * (y1 - yg)) yg = -k1 := by
  have hder : HasDerivAt (fun yg ↦ k1 * (y1 - yg)) _ yg :=
    ((hasDerivAt_id' _).const_sub y1).const_mul k1
  rw [hder.deriv]
  ring

/-- The derivative of g₂/RT with respect to the composition k1 of carbide 1 is (y1 − yg) − (y2 − yg). -/
theorem deriv_second_gibbs_energy_wrt_first_composition (y1 y2 yg k1 k2 : ℝ) (hy1 : 0 < y1) (hy2 : 0 < y2) (hyg : 0 < yg) (hk1 : 0 < k1)
    (hk2 : 0 < k2) :
    deriv (fun k1 ↦ k1 * (y1 - yg) + (k2 - k1) * (y2 - yg)) k1 = y1 - yg - (y2 - yg) := by
  have hder : HasDerivAt (fun k1 ↦ k1 * (y1 - yg) + (k2 - k1) * (y2 - yg)) _ k1 :=
    ((hasDerivAt_id' _).mul_const (y1 - yg)).fun_add (((hasDerivAt_id' _).const_sub k2).mul_const (y2 - yg))
  rw [hder.deriv]
  ring

/-- The derivative of g₂/RT with respect to the composition k2 of carbide 2 is y2 − yg. -/
theorem deriv_second_gibbs_energy_wrt_second_composition (y1 y2 yg k1 k2 : ℝ) (hy1 : 0 < y1) (hy2 : 0 < y2) (hyg : 0 < yg) (hk1 : 0 < k1)
    (hk2 : 0 < k2) :
    deriv (fun k2 ↦ k1 * (y1 - yg) + (k2 - k1) * (y2 - yg)) k2 = y2 - yg := by
  have hder : HasDerivAt (fun k2 ↦ k1 * (y1 - yg) + (k2 - k1) * (y2 - yg)) _ k2 :=
    (((hasDerivAt_id' _).sub_const k1).mul_const (y2 - yg)).const_add (k1 * (y1 - yg))
  rw [hder.deriv]
  ring

/-- The derivative of g₂/RT with respect to y1, the logarithm of the first threshold, is k1. -/
theorem deriv_second_gibbs_energy_wrt_log_first_threshold (y1 y2 yg k1 k2 : ℝ) (hy1 : 0 < y1) (hy2 : 0 < y2) (hyg : 0 < yg) (hk1 : 0 < k1)
    (hk2 : 0 < k2) :
    deriv (fun y1 ↦ k1 * (y1 - yg) + (k2 - k1) * (y2 - yg)) y1 = k1 := by
  have hder : HasDerivAt (fun y1 ↦ k1 * (y1 - yg) + (k2 - k1) * (y2 - yg)) _ y1 :=
    (((hasDerivAt_id' _).sub_const yg).const_mul k1).add_const ((k2 - k1) * (y2 - yg))
  rw [hder.deriv]
  ring

/-- The derivative of g₂/RT with respect to y2, the logarithm of the second threshold, is k2 − k1, the change in carbon per Ta atom at that step. -/
theorem deriv_second_gibbs_energy_wrt_log_second_threshold (y1 y2 yg k1 k2 : ℝ) (hy1 : 0 < y1) (hy2 : 0 < y2) (hyg : 0 < yg) (hk1 : 0 < k1)
    (hk2 : 0 < k2) :
    deriv (fun y2 ↦ k1 * (y1 - yg) + (k2 - k1) * (y2 - yg)) y2 = k2 - k1 := by
  have hder : HasDerivAt (fun y2 ↦ k1 * (y1 - yg) + (k2 - k1) * (y2 - yg)) _ y2 :=
    (((hasDerivAt_id' _).sub_const yg).const_mul (k2 - k1)).const_add (k1 * (y1 - yg))
  rw [hder.deriv]
  ring

/-- The derivative of g₂/RT with respect to yg, the logarithm of the graphite threshold, is −k2. -/
theorem deriv_second_gibbs_energy_wrt_log_graphite_threshold (y1 y2 yg k1 k2 : ℝ) (hy1 : 0 < y1) (hy2 : 0 < y2) (hyg : 0 < yg) (hk1 : 0 < k1)
    (hk2 : 0 < k2) :
    deriv (fun yg ↦ k1 * (y1 - yg) + (k2 - k1) * (y2 - yg)) yg = -k2 := by
  have hder : HasDerivAt (fun yg ↦ k1 * (y1 - yg) + (k2 - k1) * (y2 - yg)) _ yg :=
    (((hasDerivAt_id' _).const_sub y1).const_mul k1).fun_add (((hasDerivAt_id' _).const_sub y2).const_mul (k2 - k1))
  rw [hder.deriv]
  ring

/-- The first-order expression for the variance of g₁/RT, the sum of its squared derivatives with respect to k1, y1 and yg weighted by the variances vc, vl and vl, equals (y1 − yg)²·vc + 2·k1²·vl. -/
theorem first_order_variance_of_first_gibbs_energy (y1 yg k1 vc vl : ℝ) (hy1 : 0 < y1) (hyg : 0 < yg) (hk1 : 0 < k1) (hvc : 0 < vc)
    (hvl : 0 < vl) :
    (deriv (fun k1 ↦ k1 * (y1 - yg)) k1) ^ 2 * vc + ((deriv (fun y1 ↦ k1 * (y1 - yg)) y1) ^ 2 + (deriv (fun yg ↦ k1 * (y1 - yg)) yg) ^ 2) * vl = (y1 - yg) ^ 2 * vc + 2 * k1 ^ 2 * vl := by
  have hder1 : HasDerivAt (fun k1 ↦ k1 * (y1 - yg)) _ k1 :=
    (hasDerivAt_id' _).mul_const (y1 - yg)
  have hder2 : HasDerivAt (fun y1 ↦ k1 * (y1 - yg)) _ y1 :=
    ((hasDerivAt_id' _).sub_const yg).const_mul k1
  have hder3 : HasDerivAt (fun yg ↦ k1 * (y1 - yg)) _ yg :=
    ((hasDerivAt_id' _).const_sub y1).const_mul k1
  rw [hder1.deriv, hder2.deriv, hder3.deriv]
  ring

end CarbonUptakeOfTantalumGibbsEnergies
